import Mathlib

/-!
# Image-force lowering at a Schottky contact: space charge and punch-through

A hole at distance x from a metal, inside a depleted p-type semiconductor with acceptor density N and static permittivity εₛ, has potential energy q[φ₀ − ψ(x) − a/x]. Here q is the elementary charge, qφ₀ the barrier without image force, a the image-force constant, and ψ(x) = Ex(1 − x/(2W)), with surface field E, depletion width W = εₛE/(qN) and band bending V = EW/2.

The variable u = xₘ/W is the peak position in units of W. The peak condition is a/(EW²) = u²(1 − u), and the lowering is Δφ = ψ(xₘ) + a/xₘ.

For a finite drift layer, v = V/V_pt is the band bending relative to its punch-through value, where depletion reaches the substrate. For v ≥ 1, the uniform-field lowering Δφ₀ = 2√(aE), divided by its punch-through value, is √((1 + v)/2). These relations are taken as premises.
-/

open Real

namespace ImageForceLoweringAtASchottky

/-- For u > 0, the lowering relative to the band bending, Δφ/V, written as the space-charge term 2(u − u²/2) plus the image term 2u²(1 − u)/u with the peak condition inserted, equals 4u − 3u². -/
theorem relative_lowering_in_terms_of_peak_position (u : ℝ) (hu : 0 < u) :
    2 * (u - u ^ 2 / 2 + u ^ 2 * (1 - u) / u) = 4 * u - 3 * u ^ 2 := by
  field_simp
  ring

/-- For v > 0, v times the derivative of ln √((1 + v)/2) with respect to v equals v/(2(1 + v)). Above punch-through, this is the exponent d ln Δφ₀/d ln V of the uniform-field lowering. -/
theorem lowering_voltage_exponent_above_punch_through (v : ℝ) (hv : 0 < v) :
    v * deriv (fun v ↦ log (√((1 + v) / 2))) v = v / (2 * (1 + v)) := by
  have hder : HasDerivAt (fun v ↦ log (√((1 + v) / 2))) _ v :=
    ((((hasDerivAt_id' _).const_add 1).div_const 2).sqrt (by positivity)).log (by positivity)
  rw [hder.deriv]
  field_simp
  rw [Real.sq_sqrt (by positivity)]
  ring

end ImageForceLoweringAtASchottky
